import Mathlib

/-!
# Mean random-pair wirelength of a circuit folded into stacked tiers

A square circuit of side Ls is folded, conserving area, into nr equal square tiers stacked in alignment at fixed spacing hh; nr is treated as a positive real. Connections join independent, uniformly random points by Manhattan routes. Their mean length is ℓ(nr) = 2·Ls/(3√nr) + hh·(nr² − 1)/(3·nr). A connection crosses the interface above tier k with probability 2k(nr − k)/nr².

The slope of ℓ in nr has the sign of g(nr) − Ls/hh, where g(nr) = (√nr)³ + 1/√nr. Write v = (nr² + nr + 1)/(nr(nr + 1)) and w = 2(1/√nr − 1/√(nr + 1)).

With N₀ = (Ls/hh)^(2/3), u = nr/N₀ is the scaled tier count and s = √u. Then ℓ = hh·N₀·f(u) − hh/(3·nr), where f(u) = (2/√u + u)/3 is the scaled leading-order length.
-/

open Real

namespace MeanRandomPairWirelengthOfA

/-- The mean number of interfaces crossed, written with the closed forms for the sums of the first nr − 1 integers and of their squares, simplifies to (nr² − 1)/(3·nr). -/
theorem mean_interface_crossings_simplify (nr : ℝ) (hnr : 0 < nr) :
    2 / nr ^ 2 * (nr * nr * (nr - 1) / 2 - (nr - 1) * nr * (2 * nr - 1) / 6) = (nr ^ 2 - 1) / (3 * nr) := by
  field_simp
  ring

/-- The function g(nr) = (√nr)³ + 1/√nr has derivative (3·nr² − 1)/(2(√nr)³) with respect to the tier count nr. -/
theorem deriv_slope_sign_function (nr : ℝ) (hnr : 0 < nr) :
    deriv (fun nr ↦ (√nr) ^ 3 + 1 / √nr) nr = (3 * nr ^ 2 - 1) / (2 * (√nr) ^ 3) := by
  have hder : HasDerivAt (fun nr ↦ (√nr) ^ 3 + 1 / √nr) _ nr :=
    (((hasDerivAt_id' _).sqrt (by positivity)).fun_pow 3).fun_add ((hasDerivAt_const _ 1).fun_div ((hasDerivAt_id' _).sqrt (by positivity)) (by positivity))
  rw [hder.deriv]
  field_simp
  rw [Real.sq_sqrt (by positivity)]
  ring

/-- Going from nr to nr + 1 tiers changes the mean length by (hh/3)·(v − (Ls/hh)·w). -/
theorem mean_length_change_on_adding_tier (nr Ls hh : ℝ) (hnr : 0 < nr) (hLs : 0 < Ls) (hhh : 0 < hh) :
    2 * Ls / (3 * √(nr + 1)) + hh * ((nr + 1) ^ 2 - 1) / (3 * (nr + 1)) - 2 * Ls / (3 * √nr) - hh * (nr ^ 2 - 1) / (3 * nr) = hh / 3 * ((nr ^ 2 + nr + 1) / (nr * (nr + 1)) - Ls / hh * 2 * (1 / √nr - 1 / √(nr + 1))) := by
  field_simp
  ring

/-- For nonzero w, the ratio v/w, which is the threshold in Ls/hh for adding a tier, equals ((nr² + nr + 1)/2)·(1/√nr + 1/√(nr + 1)). -/
theorem tier_threshold_closed_form (nr : ℝ) (hnr : 0 < nr) (hne : 2 * (1 / √nr - 1 / √(nr + 1)) ≠ 0) :
    (nr ^ 2 + nr + 1) / (nr * (nr + 1)) / (2 * (1 / √nr - 1 / √(nr + 1))) = (nr ^ 2 + nr + 1) / 2 * (1 / √nr + 1 / √(nr + 1)) := by
  grind

/-- In terms of s = √u > 0, the scaled leading-order length minus 1 factors as (s − 1)²(s + 2)/(3s). -/
theorem scaled_length_excess_factorization (s : ℝ) (hs : 0 < s) :
    (2 / s + s ^ 2) / 3 - 1 = (s - 1) ^ 2 * (s + 2) / (3 * s) := by
  field_simp
  ring

/-- For u > 0, the scaled leading-order length f has derivative (1 − 1/(√u)³)/3 with respect to the scaled tier count u. -/
theorem deriv_scaled_length (u : ℝ) (hu : 0 < u) :
    deriv (fun u ↦ (2 / √u + u) / 3) u = (1 - 1 / (√u) ^ 3) / 3 := by
  have hder : HasDerivAt (fun u ↦ (2 / √u + u) / 3) _ u :=
    (((hasDerivAt_const _ 2).fun_div ((hasDerivAt_id' _).sqrt (by positivity)) (by positivity)).fun_add (hasDerivAt_id' _)).div_const 3
  rw [hder.deriv]
  ring

/-- At k = nr/2, the central interface of a stack with an even number of tiers, the crossing probability 2k(nr − k)/nr² equals 1/2. -/
theorem central_interface_crossing_probability_eq_half (nr : ℝ) (hnr : 0 < nr) :
    2 * (nr / 2) * (nr - nr / 2) / nr ^ 2 = 1 / 2 := by
  field_simp
  ring

end MeanRandomPairWirelengthOfA
